import Mathlib

/-!
# Langmuir coverage of two independent sites and of an isolated six-site patch

A surface has equivalent, independent adsorption sites, each holding at most one particle, in equilibrium with ideal gases. Nitrogen adsorbs as single atoms, and a second gas B adsorbs intact. Relative to an empty site with weight 1, a site holding an N atom has weight x = √(KP), and a site holding B has weight y = b·P_B. Here P and P_B are the partial pressures of N₂ and B, and K and b depend on temperature. Coverage is the mean fraction of sites occupied by a species.

Two cases are considered. In the first, two sites exchange single N atoms with the rest of the surface and also adsorb B. In the second, an isolated patch of six sites, without B, starts empty and exchanges nitrogen only as whole N₂ molecules. Its atom number is therefore even, and each arrangement of 2n atoms has weight x²ⁿ.
-/

open Real

namespace LangmuirCoverageOfTwoIndependentSites

/-- With N atoms and B competing for two independent sites, the nitrogen coverage computed from all arrangements on the pair equals the one-site result x/(1 + x + y). -/
theorem two_site_nitrogen_coverage_eq_one_site (x y : ℝ) (hx : 0 < x) (hy : 0 < y) :
    (2 * x + 2 * x ^ 2 + 2 * x * y) / (2 * (1 + 2 * x + 2 * y + x ^ 2 + 2 * x * y + y ^ 2)) = x / (1 + x + y) := by
  field_simp
  ring

/-- The summed weights of all arrangements with an even number of N atoms on six sites equal half the sum of (1 + x)⁶ and (1 − x)⁶. -/
theorem six_site_patch_partition_function_closed_form (x : ℝ) (hx : 0 < x) :
    1 + 15 * x ^ 2 + 15 * x ^ 4 + x ^ 6 = ((1 + x) ^ 6 + (1 - x) ^ 6) / 2 := by
  ring

/-- The nitrogen coverage of the isolated six-site patch, computed from its even-atom arrangements, equals the one-site coverage x/(1 + x) times (1 − r⁵)/(1 + r⁶), where r = (1 − x)/(1 + x). -/
theorem six_site_patch_coverage_closed_form (x : ℝ) (hx : 0 < x) (hne : 1 + ((1 - x) / (1 + x)) ^ 6 ≠ 0) :
    (2 * 15 * x ^ 2 + 4 * 15 * x ^ 4 + 6 * x ^ 6) / (6 * (1 + 15 * x ^ 2 + 15 * x ^ 4 + x ^ 6)) = x / (1 + x) * (1 - ((1 - x) / (1 + x)) ^ 5) / (1 + ((1 - x) / (1 + x)) ^ 6) := by
  field_simp
  ring

end LangmuirCoverageOfTwoIndependentSites
